import Mathlib

/-!
# Remaining fraction in diffusive recovery from bias-temperature stress in a half-space

One neutral hydrogen species diffuses, without trapping, in an infinitely thick, initially empty oxide. Each interface trap has released one hydrogen particle, so the trap density equals the hydrogen content per area. The hydrogen concentration at the interface is held constant during the stress time t_s and at zero during the recovery time t_r. Solving the diffusion equation gives the fraction of traps remaining as q = √(1 + x) − √x, where x = t_r/t_s is the recovery time divided by the stress time. This solution is taken as given here. The two theorems are the algebraic steps for expressing x through q. The first gives 1/q = √(1 + x) + √x, so that √x = (1/q − q)/2. The second rewrites the square of this expression.
-/

open Real

namespace RemainingFractionInDiffusiveRecoveryFrom

/-- For a positive ratio x of recovery time to stress time, the remaining fraction √(1 + x) − √x multiplied by √(1 + x) + √x equals 1. -/
theorem remaining_fraction_times_sum_of_roots_eq_one (x : ℝ) (hx : 0 < x) :
    (√(1 + x) - √x) * (√(1 + x) + √x) = 1 := by
  grind

/-- For a positive remaining fraction q, the expression ((1/q − q)/2)² for the ratio of recovery time to stress time equals (1 − q²)²/(4q²). -/
theorem time_ratio_expression_as_single_fraction (q : ℝ) (hq : 0 < q) :
    ((1 / q - q) / 2) ^ 2 = (1 - q ^ 2) ^ 2 / (4 * q ^ 2) := by
  field_simp
  ring

end RemainingFractionInDiffusiveRecoveryFrom
